import Mathlib

/-!
# Coulson–Fischer point and symmetry dilemma in the Hubbard dimer

Two electrons of opposite spin occupy two orthonormal sites (half-filled Hubbard dimer), with hopping amplitude −t, t > 0, and on-site repulsion U > 0. The site moment is m = n₁↑ − n₁↓. The theorems take the following expressions as given.

The singlet ground state has energy E0 = U/2 − √(U²/4 + 4t²). Its covalent weight, the probability of one electron on each site, is wcov = 4t²/(4t² + E0²). The lowest restricted determinant has energy Eres = −2t + U/2. Beyond the Coulson–Fischer point U = 2t, the lowest determinants are unrestricted, with energy Eunr = −2t²/U and m² = ⟨Ŝ²⟩ = 1 − (2t/U)².

At site occupations n₁ = n₂ = 1, the spin density functional including correlation is F(m) = E0 + kap·m² + O(m⁴), with kap = −E0(4t² + E0²)/(16t²).
-/

open Real

namespace CoulsonFischerPointAndSymmetryDilemma

/-- At U = 2t, the derivative of the unrestricted energy −2t²/U with respect to U equals 1/2. -/
theorem unrestricted_energy_slope_at_coulson_fischer_point (t : ℝ) (ht : 0 < t) :
    deriv (fun U ↦ (-2) * t ^ 2 / U) (2 * t) = 1 / 2 := by
  have hder : HasDerivAt (fun U ↦ (-2) * t ^ 2 / U) _ (2 * t) :=
    (hasDerivAt_const _ ((-2) * t ^ 2)).fun_div (hasDerivAt_id' _) (by positivity)
  rw [hder.deriv]
  field_simp
  ring

/-- At U = 2t, the derivative of the unrestricted squared moment 1 − (2t/U)² with respect to U equals 1/t. -/
theorem squared_moment_slope_at_coulson_fischer_point (t : ℝ) (ht : 0 < t) :
    deriv (fun U ↦ 1 - (2 * t / U) ^ 2) (2 * t) = 1 / t := by
  have hder : HasDerivAt (fun U ↦ 1 - (2 * t / U) ^ 2) _ (2 * t) :=
    (((hasDerivAt_const _ (2 * t)).fun_div (hasDerivAt_id' _) (by positivity)).fun_pow 2).const_sub 1
  rw [hder.deriv]
  field_simp
  ring

/-- The restricted energy minus the ground-state energy equals √(U²/4 + 4t²) − 2t. -/
theorem restricted_minus_ground_state_energy (t U E0 Eres : ℝ) (ht : 0 < t) (hU : 0 < U) (eE0 : E0 = U / 2 - √(U ^ 2 / 4 + 4 * t ^ 2))
    (eEres : Eres = (-2) * t + U / 2) :
    Eres - E0 = √(U ^ 2 / 4 + 4 * t ^ 2) - 2 * t := by
  subst eEres eE0
  ring

/-- The restricted energy −2t + U/2 minus the unrestricted energy −2t²/U equals (U − 2t)²/(2U). -/
theorem restricted_minus_unrestricted_energy (t U Eres Eunr : ℝ) (ht : 0 < t) (hU : 0 < U) (eEres : Eres = (-2) * t + U / 2)
    (eEunr : Eunr = (-2) * t ^ 2 / U) :
    Eres - Eunr = (U - 2 * t) ^ 2 / (2 * U) := by
  subst eEunr eEres
  field_simp
  ring

/-- The coefficient kap of m² in the spin density functional equals −E0/(4·wcov), minus the ground-state energy divided by four times the covalent weight. -/
theorem quadratic_coefficient_in_terms_of_covalent_weight (t U E0 kap wcov : ℝ) (ht : 0 < t) (hU : 0 < U) (hne : 4 * t ^ 2 + E0 ^ 2 ≠ 0)
    (hne1 : 4 * wcov ≠ 0) (eE0 : E0 = U / 2 - √(U ^ 2 / 4 + 4 * t ^ 2))
    (ekap : kap = (-E0) * (4 * t ^ 2 + E0 ^ 2) / (16 * t ^ 2))
    (ewcov : wcov = 4 * t ^ 2 / (4 * t ^ 2 + E0 ^ 2)) :
    kap = (-E0) / (4 * wcov) := by
  subst ewcov ekap eE0
  field_simp
  ring

end CoulsonFischerPointAndSymmetryDilemma
